import Mathlib

/-!
# Unequal curvatures of a cubic (110) wafer under an equibiaxial film force

A free cubic (110) wafer of thickness H carries, at z = H/2, a thin film with equibiaxial force P per unit length. Coordinates x, y, z run along [001], [11̄0], [110] from the mid-plane's centre. Linear elasticity, with stress depending on z alone, gives the in-plane stress σ(z) = −(P/H)(1+6z/H) and the curvatures 6P·g1/H² along x and 6P·g2/H² along y.

The cube-axis compliances s₁₁, s₁₂, s₄₄ are p11, p12, p44, or u11, u12, u44 when computed from the stiffnesses q11, q12, q44. The biaxial compliances are g1 = p11+p12 and g2 = (2·p11+6·p12+p44)/4. The compliance anisotropy is p0 = p11−p12−p44/2, the Zener ratio is Aq = 2·q44/(q11−q12), and Dq = (q11−q12)(q11+2·q12). Ey and nu are an isotropic wafer's Young's modulus and Poisson's ratio.

The theorems assume positive H, P, Ey, nu, p11, p12, p44, q11, q12 and q44.
-/

open Real

namespace UnequalCurvaturesOfACubicWafer

/-- The biaxial compliance p11 + p12 along [001] equals two thirds of the hydrostatic compliance p11 + 2·p12 plus one third of the compliance p11 − p12 for traceless diagonal stress. -/
theorem biaxial_compliance_as_weighted_mean (p11 p12 : ℝ) (hp11 : 0 < p11) (hp12 : 0 < p12) :
    2 * (p11 + 2 * p12) / 3 + (p11 - p12) / 3 = p11 + p12 := by
  ring

/-- With u11 = (q11 + q12)/Dq and u12 = −q12/Dq for nonzero Dq, the biaxial compliance u11 + u12 along [001] equals q11/Dq. -/
theorem biaxial_compliance_from_stiffnesses (q11 q12 Dq u11 u12 : ℝ) (hq11 : 0 < q11) (hq12 : 0 < q12) (hne : Dq ≠ 0)
    (eDq : Dq = (q11 - q12) * (q11 + 2 * q12)) (eu11 : u11 = (q11 + q12) / Dq)
    (eu12 : u12 = (-q12) / Dq) :
    u11 + u12 = q11 / Dq := by
  subst eu12 eu11 eDq
  ring

/-- At the coated face z = H/2, the in-plane stress σ(z) in the wafer equals −4P/H. -/
theorem stress_under_film (H P : ℝ) (hH : 0 < H) (hP : 0 < P) :
    (-(P / H)) * (1 + 6 * (H / 2) / H) = (-4) * P / H := by
  field_simp
  ring

/-- At the back face z = −H/2, the in-plane stress σ(z) equals 2P/H. -/
theorem stress_at_back_face (H P : ℝ) (hH : 0 < H) (hP : 0 < P) :
    (-(P / H)) * (1 + 6 * ((-H) / 2) / H) = 2 * P / H := by
  field_simp
  ring

/-- The in-plane stress σ(z) is zero at z = −H/6, stated in the form σ(−H/6) + P = P. -/
theorem stress_vanishes_one_sixth_thickness_below_midplane (H P : ℝ) (hH : 0 < H) (hP : 0 < P) :
    (-(P / H)) * (1 + 6 * ((-H) / 6) / H) + P = P := by
  field_simp
  ring

/-- For the displacements u_x = g1·σ(z)·x and u_z = 3P(g1·x² + g2·y²)/H² − ((2·p11 + 6·p12 − p44)/4)(P/H)(z + 3z²/H), one has ∂u_x/∂z = −∂u_z/∂x. That is, their xz shear strain is zero. -/
theorem shear_strain_xz_vanishes (p11 p12 p44 x y z H P : ℝ) (hp11 : 0 < p11) (hp12 : 0 < p12) (hp44 : 0 < p44)
    (hH : 0 < H) (hP : 0 < P) :
    deriv (fun z ↦ (p11 + p12) * ((-(P / H)) * (1 + 6 * z / H)) * x) z = -deriv (fun x ↦ 3 * P * ((p11 + p12) * x ^ 2 + (2 * p11 + 6 * p12 + p44) / 4 * y ^ 2) / H ^ 2 - (2 * p11 + 6 * p12 - p44) / 4 * (P / H) * (z + 3 * z ^ 2 / H)) x := by
  have hder1 : HasDerivAt (fun z ↦ (p11 + p12) * ((-(P / H)) * (1 + 6 * z / H)) * x) _ z :=
    ((((((hasDerivAt_id' _).const_mul 6).div_const H).const_add 1).const_mul (-(P / H))).const_mul (p11 + p12)).mul_const x
  have hder2 : HasDerivAt (fun x ↦ 3 * P * ((p11 + p12) * x ^ 2 + (2 * p11 + 6 * p12 + p44) / 4 * y ^ 2) / H ^ 2 - (2 * p11 + 6 * p12 - p44) / 4 * (P / H) * (z + 3 * z ^ 2 / H)) _ x :=
    ((((((hasDerivAt_id' _).fun_pow 2).const_mul (p11 + p12)).add_const ((2 * p11 + 6 * p12 + p44) / 4 * y ^ 2)).const_mul (3 * P)).div_const (H ^ 2)).sub_const ((2 * p11 + 6 * p12 - p44) / 4 * (P / H) * (z + 3 * z ^ 2 / H))
  rw [hder1.deriv, hder2.deriv]
  ring

/-- For the displacements u_y = g2·σ(z)·y and u_z = 3P(g1·x² + g2·y²)/H² − ((2·p11 + 6·p12 − p44)/4)(P/H)(z + 3z²/H), one has ∂u_y/∂z = −∂u_z/∂y. That is, their yz shear strain is zero. -/
theorem shear_strain_yz_vanishes (p11 p12 p44 x y z H P : ℝ) (hp11 : 0 < p11) (hp12 : 0 < p12) (hp44 : 0 < p44)
    (hH : 0 < H) (hP : 0 < P) :
    deriv (fun z ↦ (2 * p11 + 6 * p12 + p44) / 4 * ((-(P / H)) * (1 + 6 * z / H)) * y) z = -deriv (fun y ↦ 3 * P * ((p11 + p12) * x ^ 2 + (2 * p11 + 6 * p12 + p44) / 4 * y ^ 2) / H ^ 2 - (2 * p11 + 6 * p12 - p44) / 4 * (P / H) * (z + 3 * z ^ 2 / H)) y := by
  have hder1 : HasDerivAt (fun z ↦ (2 * p11 + 6 * p12 + p44) / 4 * ((-(P / H)) * (1 + 6 * z / H)) * y) _ z :=
    ((((((hasDerivAt_id' _).const_mul 6).div_const H).const_add 1).const_mul (-(P / H))).const_mul ((2 * p11 + 6 * p12 + p44) / 4)).mul_const y
  have hder2 : HasDerivAt (fun y ↦ 3 * P * ((p11 + p12) * x ^ 2 + (2 * p11 + 6 * p12 + p44) / 4 * y ^ 2) / H ^ 2 - (2 * p11 + 6 * p12 - p44) / 4 * (P / H) * (z + 3 * z ^ 2 / H)) _ y :=
    ((((((hasDerivAt_id' _).fun_pow 2).const_mul ((2 * p11 + 6 * p12 + p44) / 4)).const_add ((p11 + p12) * x ^ 2)).const_mul (3 * P)).div_const (H ^ 2)).sub_const ((2 * p11 + 6 * p12 - p44) / 4 * (P / H) * (z + 3 * z ^ 2 / H))
  rw [hder1.deriv, hder2.deriv]
  ring

/-- The ratio g2/g1 of the biaxial compliances, which is the ratio of the curvature along [11̄0] to that along [001], equals 1 − p0/(2(p11 + p12)). -/
theorem curvature_ratio_from_compliance_anisotropy (p11 p12 p44 g1 g2 p0 : ℝ) (hp11 : 0 < p11) (hp12 : 0 < p12) (hp44 : 0 < p44)
    (eg1 : g1 = p11 + p12) (eg2 : g2 = (2 * p11 + 6 * p12 + p44) / 4)
    (ep0 : p0 = p11 - p12 - p44 / 2) :
    g2 / g1 = 1 - p0 / (2 * (p11 + p12)) := by
  subst ep0 eg2 eg1
  field_simp
  ring

/-- When p44 takes its isotropic value 2(p11 − p12), the curvature ratio g2/g1 equals 1. -/
theorem curvature_ratio_is_one_for_isotropic_crystal (p11 p12 : ℝ) (hp11 : 0 < p11) (hp12 : 0 < p12) :
    (2 * p11 + 6 * p12 + 2 * (p11 - p12)) / 4 / (p11 + p12) = 1 := by
  field_simp
  ring

/-- With the isotropic compliances s₁₁ = 1/Ey, s₁₂ = −nu/Ey and s₄₄ = 2(1 + nu)/Ey, the biaxial compliance (2s₁₁ + 6s₁₂ + s₄₄)/4 along [11̄0] equals (1 − nu)/Ey. -/
theorem isotropic_biaxial_compliance (Ey nu : ℝ) (hEy : 0 < Ey) (hnu : 0 < nu) :
    (2 * (1 / Ey) + 6 * ((-nu) / Ey) + 2 * (1 + nu) / Ey) / 4 = (1 - nu) / Ey := by
  ring

/-- With the compliances expressed through the stiffnesses and all denominators nonzero, the curvature ratio (2·u11 + 6·u12 + u44)/(4(u11 + u12)) equals (q11 + 2·q12 − Aq·(2·q12 − q11))/(2·Aq·q11). -/
theorem curvature_ratio_from_stiffnesses_and_zener_ratio (q11 q12 q44 Aq Dq u11 u12 u44 : ℝ) (hq11 : 0 < q11) (hq12 : 0 < q12) (hq44 : 0 < q44)
    (hne : q11 - q12 ≠ 0) (hne1 : Dq ≠ 0) (hne2 : 4 * (u11 + u12) ≠ 0)
    (hne3 : 2 * Aq * q11 ≠ 0) (eAq : Aq = 2 * q44 / (q11 - q12))
    (eDq : Dq = (q11 - q12) * (q11 + 2 * q12)) (eu11 : u11 = (q11 + q12) / Dq)
    (eu12 : u12 = (-q12) / Dq) (eu44 : u44 = 1 / q44) :
    (2 * u11 + 6 * u12 + u44) / (4 * (u11 + u12)) = (q11 + 2 * q12 - Aq * (2 * q12 - q11)) / (2 * Aq * q11) := by
  subst eu44 eu12 eu11 eDq eAq
  grind

end UnequalCurvaturesOfACubicWafer
